import Mathlib

/-!
# Biparabolic grading of a heterojunction with a flat conduction band

A graded heterojunction runs from a narrow-gap semiconductor at x = 0 to a wide-gap one at x = L, where L is the total length of the grade. D is the conduction-band offset, an energy. The conduction-band edge set by composition alone, measured from its value at x = 0, follows two parabolas: 2·D·(x/L)² in the narrow-gap half and D·(1 − 2·(1 − x/L)²) in the wide-gap half. The actual conduction band, which includes the electrostatic energy, is to be flat. With uniform permittivity ep and elementary charge q, this requires a constant space-charge density −rh in the narrow-gap half and +rh in the wide-gap half, so rh is the magnitude of the charge per volume.
-/

open Real

namespace BiparabolicGradingOfAHeterojunctionWith

/-- The two parabolas for the compositional band edge have the same value at the middle of the grade, x = L/2. -/
theorem parabolas_meet_at_midpoint (L D : ℝ) (hL : 0 < L) (hD : 0 < D) :
    2 * D * (L / 2) ^ 2 / L ^ 2 = D * (1 - 2 * (1 - L / 2 / L) ^ 2) := by
  field_simp
  ring

/-- From x = 0 to x = L, the compositional band edge given by the two parabolas rises by the conduction-band offset D. -/
theorem compositional_edge_rise_eq_offset (L D : ℝ) (hL : 0 < L) (hD : 0 < D) :
    D * (1 - 2 * (1 - L / L) ^ 2) - 2 * D * 0 ^ 2 / L ^ 2 = D := by
  field_simp
  ring

/-- If the space-charge density has the magnitude rh = 4·ep·D/(q·L²), a half of the grade, with thickness L/2, holds a charge per area of magnitude 2·ep·D/(q·L). -/
theorem charge_per_area_of_half_grade (L D ep q rh : ℝ) (hL : 0 < L) (hD : 0 < D) (hep : 0 < ep) (hq : 0 < q)
    (erh : rh = 4 * ep * D / (q * L ^ 2)) :
    rh * L / 2 = 2 * ep * D / (q * L) := by
  subst erh
  field_simp
  ring

end BiparabolicGradingOfAHeterojunctionWith
